import Mathlib

/-!
# High-barrier expansion of the n-fold hindered rotor

A hindered rotor has Hamiltonian H = −F d²/dφ² + (V/2)(1−cos nφ), with rotational constant F, barrier height V and n wells. Put x = nφ/2, λ = √(V/(n²F)) and ε = 4E/(n²F) for energy E. The wave function's logarithmic derivative w = (dψ/dx)/ψ obeys the Riccati equation dw/dx + w² = 4λ²sin²x − ε. For high barriers one assumes w = λw₀+w₁+w₂/λ+… and ε = λε₀+ε₁+…; wa is w₀ and wb is w₁. The level index v counts zeros in a well; the theorems take it as a positive real number. Counting zeros requires residues v for w₁ and 0 for w₂ at x = 0, giving ε₀ = 2(2v+1). Alternatively, the angular-momentum amplitudes, assumed smooth in a scaled angular momentum ξ, obey an oscillator equation with unperturbed eigenstates |v⟩ and leading perturbation −∂⁴/3, where ∂ = d/dξ.
-/

open Real

namespace HighBarrierExpansionOfTheN

/-- For x > 0 with sin x ≠ 0, the terms w₀ = −2 sin x and w₁ = (ε₀ − 2 cos x)/(4 sin x), with ε₀ = 2(2v+1), satisfy the order-λ part of the Riccati equation, dw₀/dx + 2w₀w₁ = −ε₀. -/
theorem riccati_order_lambda_equation_holds (x v wa wb : ℝ) (hx : 0 < x) (hv : 0 < v) (hne : 4 * sin x ≠ 0) (ewa : wa = (-2) * sin x)
    (ewb : wb = (2 * (2 * v + 1) - 2 * cos x) / (4 * sin x)) :
    deriv (fun x ↦ (-2) * sin x) x + 2 * wa * wb = (-2) * (2 * v + 1) := by
  subst ewb ewa
  have hder : HasDerivAt (fun x ↦ (-2) * sin x) _ x :=
    (hasDerivAt_id' _).sin.const_mul (-2)
  rw [hder.deriv]
  grind

/-- The terms v(v−1)/6 and (2v+1)(2v+3)/12, which together with ε₁ make up four times the residue of w₂ at x = 0, add up to (2v²+2v+1)/4. -/
theorem sum_of_residue_terms_for_energy_correction (v : ℝ) (hv : 0 < v) :
    v * (v - 1) / 6 + (2 * v + 1) * (2 * v + 3) / 12 = (2 * v ^ 2 + 2 * v + 1) / 4 := by
  ring

/-- The squared coefficients of ∂²|v⟩ in the oscillator basis, v(v−1)/4, (2v+1)²/4 and (v+1)(v+2)/4, add up to 3(2v²+2v+1)/4. -/
theorem sum_of_squared_oscillator_coefficients (v : ℝ) (hv : 0 < v) :
    (v * (v - 1) + (2 * v + 1) ^ 2 + (v + 1) * (v + 2)) / 4 = 3 * (2 * v ^ 2 + 2 * v + 1) / 4 := by
  ring

end HighBarrierExpansionOfTheN
